import Mathlib

/-!
# Electron counting on Ga-terminated c-plane GaN with H, NH₂, CH₃ and NH₃

A Ga-terminated c-plane GaN crystal is built of bilayers, each with a Ga plane above an N plane. All Ga–N bonds have length b and ideal tetrahedral angles, and each holds an electron pair centred at distance f·b from Ga. Per surface site, a bilayer has the charges +3 (Ga core), −6 (three backbond pairs), +5 (N core) and −2 (vertical bond pair), in units of the elementary charge. Depth is measured downward from the Ga plane of the bilayer.

On the surface, tL is the number of one-electron ligands (H, NH₂ and CH₃ together) per surface Ga atom, and tD is that of NH₃, which brings two electrons. The surface orbitals hold 3/4 + tL + 2·tD electrons per site, where 3/4 is the value for zero mean field deep in the crystal. Each adsorbate supplies one state below the surface gap, with room for two electrons.
-/

open Real

namespace ElectronCountingOnGaTerminatedC

/-- The sum of charge times depth over one bilayer, taken with the opposite sign, equals the bond length b. The position f of the electron pairs along the bonds drops out. -/
theorem neg_bilayer_charge_moment_eq_bond_length (b f : ℝ) (hb : 0 < b) (hf : 0 < f) :
    -((-6) * f * b / 3 + 5 * b / 3 - 2 * (b / 3 + (1 - f) * b)) = b := by
  ring

/-- The number of surface electrons per site minus the capacity of the states below the gap is 3/4 minus the coverage of one-electron ligands. The NH₃ coverage cancels. -/
theorem electrons_sub_capacity_eq_three_quarters_sub_ligand_coverage (tL tD : ℝ) (htL : 0 < tL) (htD : 0 < tD) :
    3 / 4 + tL + 2 * tD - 2 * (tL + tD) = 3 / 4 - tL := by
  ring

end ElectronCountingOnGaTerminatedC
